import Mathlib

/-!
# Total charge of a hydrogen-adsorbing electrode

A metal electrode adsorbs hydrogen from an acid solution of fixed composition, at fixed temperature, pressure and lattice strain. H⁺ + e⁻ ⇌ H(ads) is in equilibrium, and no other reaction transfers electrons. fs is the Faraday constant.

The surface excesses, in moles per area, are nE (electrons, without those in adsorbed H), nM (metal ions of charge number zM), nP (H⁺), nK (cation K⁺), nA (anion A⁻) and nH (adsorbed H). dM and dS are the changes of the inner potentials of metal and solution, and sg is the free charge per area. The total charge is sg − fs·nH.

The second theorem takes the free charge at potential E and hydrogen excess Γ as cs·(E − eb − bb·Γ). Here cs is the double-layer capacitance per area, eb the potential of zero free charge without hydrogen, and bb its shift per unit Γ. etcb is the potential of zero total charge, and gt is Γ there.
-/

open Real

namespace TotalChargeOfAHydrogenAdsorbing

/-- For a neutral interface, the metal, ion and adsorbed-hydrogen terms of the Gibbs adsorption equation add up to minus the total charge times the change of the potential difference between metal and solution. -/
theorem gibbs_adsorption_terms_eq_neg_total_charge_mul_potential_change (fs zM nE nM nP nK nH dM dS sg nA : ℝ) (hfs : 0 < fs) (hzM : 0 < zM)
    (esg : sg = fs * (zM * nM - nE)) (enA : nA = nP + nK + sg / fs) :
    nE * fs * dM - nM * zM * fs * dM - nP * fs * dS - nK * fs * dS + nA * fs * dS - nH * (fs * dS - fs * dM) = (-(sg - fs * nH)) * (dM - dS) := by
  subst enA esg
  field_simp
  ring

/-- At the potential eb + bb·gt + fs·gt/cs, the free charge of the linear model equals the Faraday constant times the surface excess of adsorbed hydrogen. -/
theorem free_charge_eq_hydrogen_charge_at_zero_total_charge (fs cs eb bb gt etcb : ℝ) (hfs : 0 < fs) (hcs : 0 < cs) (heb : 0 < eb) (hbb : 0 < bb)
    (hgt : 0 < gt) (eetcb : etcb = eb + bb * gt + fs * gt / cs) :
    cs * (etcb - eb - bb * gt) = fs * gt := by
  subst eetcb
  field_simp
  ring

end TotalChargeOfAHydrogenAdsorbing
